import Mathlib

/-!
# Hot-carrier lifetime of a MOSFET: field expansion and voltage plot

In a silicon n-channel MOSFET under hot-carrier stress, the field is taken to decay exponentially from its peak at the drain end towards the source. The number x is the peak field divided by the local field, minus 1; it is positive away from the peak. It enters the integral for the substrate current through the factor 1/(1 + x).

V is the drain voltage and S the saturation voltage, both positive and different from each other. S is held fixed when the drain voltage changes. In the lucky-electron model, with failure set by the trap density at the field peak, the logarithm of lifetime times drain current per channel width is linear in 1/(V − S). The Takeda plot uses the reciprocal drain voltage z as its variable instead.
-/

open Real

namespace HotCarrierLifetimeOfAMosfet

/-- The ratio of the local field to the peak field, 1/(1 + x), equals the first-order expression 1 − x plus the remainder x²/(1 + x). -/
theorem local_to_peak_field_ratio_eq_first_order_add_remainder (x : ℝ) (hx : 0 < x) :
    1 / (1 + x) = 1 - x + x ^ 2 / (1 + x) := by
  field_simp
  ring

/-- The derivative of 1/(drain voltage − S) with respect to the reciprocal drain voltage, taken at the drain voltage V, is (V/(V − S))². -/
theorem deriv_inv_voltage_above_saturation_wrt_inv_drain_voltage (S V : ℝ) (hS : 0 < S) (hV : 0 < V) (hne : 1 / (1 / V) - S ≠ 0) (hne1 : V - S ≠ 0) :
    deriv (fun z ↦ 1 / (1 / z - S)) (1 / V) = (V / (V - S)) ^ 2 := by
  have hder : HasDerivAt (fun z ↦ 1 / (1 / z - S)) _ (1 / V) :=
    (hasDerivAt_const _ 1).fun_div (((hasDerivAt_const _ 1).fun_div (hasDerivAt_id' _) (by positivity)).sub_const S) (by positivity)
  rw [hder.deriv]
  field_simp
  ring

end HotCarrierLifetimeOfAMosfet
